import Mathlib

/-!
# Slice spectrum and surface heat current of a three-dimensional p+ip superconductor

A spinless p+ip superconductor with particle mass m, Fermi wave number k_F and pairing amplitude Δ₀ has bulk quasiparticle energies given by E² = ξ² + ħ²v²k⊥², where ξ = ħ²(k² − k_F²)/2m, v = Δ₀/(ħk_F) and k⊥² = k_x² + k_y². Consider a slice of fixed k_z with |k_z| < k_F. The symbol kp is k⊥, Ps is the slice's Fermi wave number √(k_F² − k_z²), and qs is the inverse length mv/ħ.

Each slice has one chiral Majorana branch on a hard-wall face. With non-interacting quasiparticles in equilibrium at the face temperature T, this branch carries the heat current (1/h)∫ en/(exp(en/tt) + 1) d(en), integrated from 0 to ħv·Ps. Here en is the surface quasiparticle energy measured from the chemical potential, and tt is the thermal energy k_B·T.
-/

open Real

namespace SliceSpectrumAndSurfaceHeatCurrent

/-- The squared bulk energy in units of (ħ²/2m)², namely (kp² − Ps²)² + 4·qs²·kp², equals the square (kp² − Ps² + 2·qs²)² plus the term 4·qs²·(Ps² − qs²), which does not depend on kp. -/
theorem bulk_energy_squared_complete_square (kp qs Ps : ℝ) (hkp : 0 < kp) (hqs : 0 < qs) (hPs : 0 < Ps) :
    (kp ^ 2 - Ps ^ 2) ^ 2 + 4 * qs ^ 2 * kp ^ 2 = (kp ^ 2 - Ps ^ 2 + 2 * qs ^ 2) ^ 2 + 4 * qs ^ 2 * (Ps ^ 2 - qs ^ 2) := by
  ring

/-- For positive en and tt, the derivative of the energy times its Fermi occupation, en/(exp(en/tt) + 1), with respect to the thermal energy tt is ε²·exp(ε)/(exp(ε) + 1)², where ε = en/tt. -/
theorem heat_current_integrand_deriv_thermal_energy (en tt : ℝ) (hen : 0 < en) (htt : 0 < tt) :
    deriv (fun tt ↦ en / (exp (en / tt) + 1)) tt = (en / tt) ^ 2 * exp (en / tt) / (exp (en / tt) + 1) ^ 2 := by
  have hder : HasDerivAt (fun tt ↦ en / (exp (en / tt) + 1)) _ tt :=
    (hasDerivAt_const _ en).fun_div (((hasDerivAt_const _ en).fun_div (hasDerivAt_id' _) (by positivity)).exp.add_const 1) (by positivity)
  rw [hder.deriv]
  ring

end SliceSpectrumAndSurfaceHeatCurrent
